import Mathlib

/-!
# Metal–hydride coexistence in a model and the decomposition temperature

A metallic solution α of hydrogen and a hydride β exchange hydrogen with a gas reservoir at temperature T. Their model Gibbs energies per mole of metal, in dimensionless form, are g_α(x) = 3(x − T/10)²/2 − T²/5 and g_β(x) = 3(x − 2 + T/5)²/2 + 1 + T/4 − T²/7, where x is the ratio H/metal. The phases have compositions xa and xb; nn is the total amount of metal, nb that in the hydride, nH the total amount of hydrogen atoms, and mug the fixed chemical potential per mole of H₂. At coexistence the compositions are a and b, m is the common tangent slope, and chord is (g_β(b) − g_α(a))/(b − a).

For the decomposition temperature TL, hydride formation has constant enthalpy −h0 and entropy −s0 per mole of H₂; r is the gas constant and L = ln(p°/p), with hydrogen pressure p and standard pressure p°.
-/

open Real

namespace MetalHydrideCoexistenceInAModel

/-- The derivative of the model's total Gibbs energy with respect to the composition of the metallic solution is the amount of metal in that solution times the difference between the slope of g_α and half the chemical potential of H₂. -/
theorem deriv_total_gibbs_wrt_solution_composition (T xa xb nb nn nH mug : ℝ) (hT : 0 < T) (hxa : 0 < xa) (hxb : 0 < xb) (hnb : 0 < nb)
    (hnn : 0 < nn) (hnH : 0 < nH) (hmug : 0 < mug) :
    deriv (fun xa ↦ (nn - nb) * (3 * (xa - T / 10) ^ 2 / 2 - T ^ 2 / 5) + nb * (3 * (xb - 2 + T / 5) ^ 2 / 2 + 1 + T / 4 - T ^ 2 / 7) + mug * (nH - (nn - nb) * xa - nb * xb) / 2) xa = (nn - nb) * (deriv (fun x ↦ 3 * (x - T / 10) ^ 2 / 2 - T ^ 2 / 5) xa - mug / 2) := by
  have hder1 : HasDerivAt (fun xa ↦ (nn - nb) * (3 * (xa - T / 10) ^ 2 / 2 - T ^ 2 / 5) + nb * (3 * (xb - 2 + T / 5) ^ 2 / 2 + 1 + T / 4 - T ^ 2 / 7) + mug * (nH - (nn - nb) * xa - nb * xb) / 2) _ xa :=
    ((((((((hasDerivAt_id' _).sub_const (T / 10)).fun_pow 2).const_mul 3).div_const 2).sub_const (T ^ 2 / 5)).const_mul (nn - nb)).add_const (nb * (3 * (xb - 2 + T / 5) ^ 2 / 2 + 1 + T / 4 - T ^ 2 / 7))).fun_add ((((((hasDerivAt_id' _).const_mul (nn - nb)).const_sub nH).sub_const (nb * xb)).const_mul mug).div_const 2)
  have hder2 : HasDerivAt (fun x ↦ 3 * (x - T / 10) ^ 2 / 2 - T ^ 2 / 5) _ xa :=
    (((((hasDerivAt_id' _).sub_const (T / 10)).fun_pow 2).const_mul 3).div_const 2).sub_const (T ^ 2 / 5)
  rw [hder1.deriv, hder2.deriv]
  ring

/-- The derivative of the model's total Gibbs energy with respect to the composition of the hydride is the amount of metal in the hydride times the difference between the slope of g_β and half the chemical potential of H₂. -/
theorem deriv_total_gibbs_wrt_hydride_composition (T xa xb nb nn nH mug : ℝ) (hT : 0 < T) (hxa : 0 < xa) (hxb : 0 < xb) (hnb : 0 < nb)
    (hnn : 0 < nn) (hnH : 0 < nH) (hmug : 0 < mug) :
    deriv (fun xb ↦ (nn - nb) * (3 * (xa - T / 10) ^ 2 / 2 - T ^ 2 / 5) + nb * (3 * (xb - 2 + T / 5) ^ 2 / 2 + 1 + T / 4 - T ^ 2 / 7) + mug * (nH - (nn - nb) * xa - nb * xb) / 2) xb = nb * (deriv (fun x ↦ 3 * (x - 2 + T / 5) ^ 2 / 2 + 1 + T / 4 - T ^ 2 / 7) xb - mug / 2) := by
  have hder1 : HasDerivAt (fun xb ↦ (nn - nb) * (3 * (xa - T / 10) ^ 2 / 2 - T ^ 2 / 5) + nb * (3 * (xb - 2 + T / 5) ^ 2 / 2 + 1 + T / 4 - T ^ 2 / 7) + mug * (nH - (nn - nb) * xa - nb * xb) / 2) _ xb :=
    (((((((((((hasDerivAt_id' _).sub_const 2).add_const (T / 5)).fun_pow 2).const_mul 3).div_const 2).add_const 1).add_const (T / 4)).sub_const (T ^ 2 / 7)).const_mul nb).const_add ((nn - nb) * (3 * (xa - T / 10) ^ 2 / 2 - T ^ 2 / 5))).fun_add (((((hasDerivAt_id' _).const_mul nb).const_sub (nH - (nn - nb) * xa)).const_mul mug).div_const 2)
  have hder2 : HasDerivAt (fun x ↦ 3 * (x - 2 + T / 5) ^ 2 / 2 + 1 + T / 4 - T ^ 2 / 7) _ xb :=
    ((((((((hasDerivAt_id' _).sub_const 2).add_const (T / 5)).fun_pow 2).const_mul 3).div_const 2).add_const 1).add_const (T / 4)).sub_const (T ^ 2 / 7)
  rw [hder1.deriv, hder2.deriv]
  ring

/-- At fixed total metal and fixed phase compositions, the derivative of the model's total Gibbs energy with respect to the amount of metal in the hydride is g_β(xb) − g_α(xa) − mug · (xb − xa)/2. -/
theorem deriv_total_gibbs_wrt_hydride_amount (T xa xb nb nn nH mug : ℝ) (hT : 0 < T) (hxa : 0 < xa) (hxb : 0 < xb) (hnb : 0 < nb)
    (hnn : 0 < nn) (hnH : 0 < nH) (hmug : 0 < mug) :
    deriv (fun nb ↦ (nn - nb) * (3 * (xa - T / 10) ^ 2 / 2 - T ^ 2 / 5) + nb * (3 * (xb - 2 + T / 5) ^ 2 / 2 + 1 + T / 4 - T ^ 2 / 7) + mug * (nH - (nn - nb) * xa - nb * xb) / 2) nb = 3 * (xb - 2 + T / 5) ^ 2 / 2 + 1 + T / 4 - T ^ 2 / 7 - (3 * (xa - T / 10) ^ 2 / 2 - T ^ 2 / 5) - mug * (xb - xa) / 2 := by
  have hder : HasDerivAt (fun nb ↦ (nn - nb) * (3 * (xa - T / 10) ^ 2 / 2 - T ^ 2 / 5) + nb * (3 * (xb - 2 + T / 5) ^ 2 / 2 + 1 + T / 4 - T ^ 2 / 7) + mug * (nH - (nn - nb) * xa - nb * xb) / 2) _ nb :=
    ((((hasDerivAt_id' _).const_sub nn).mul_const (3 * (xa - T / 10) ^ 2 / 2 - T ^ 2 / 5)).fun_add ((hasDerivAt_id' _).mul_const (3 * (xb - 2 + T / 5) ^ 2 / 2 + 1 + T / 4 - T ^ 2 / 7))).fun_add (((((((hasDerivAt_id' _).const_sub nn).mul_const xa).const_sub nH).fun_sub ((hasDerivAt_id' _).mul_const xb)).const_mul mug).div_const 2)
  rw [hder.deriv]
  ring

/-- At the coexistence composition a, the slope of the metallic solution's model Gibbs energy curve equals the slope of the straight line joining the two coexistence points. -/
theorem solution_slope_eq_chord_slope (T m a b chord : ℝ) (hT : 0 < T) (hne : 2 - 3 * T / 10 ≠ 0) (hne1 : b - a ≠ 0)
    (em : m = (1 + T / 4 - T ^ 2 / 7 + T ^ 2 / 5) / (2 - 3 * T / 10))
    (ea : a = T / 10 + m / 3) (eb : b = 2 - T / 5 + m / 3)
    (echord : chord = (3 * (b - 2 + T / 5) ^ 2 / 2 + 1 + T / 4 - T ^ 2 / 7 - (3 * (a - T / 10) ^ 2 / 2 - T ^ 2 / 5)) / (b - a)) :
    deriv (fun x ↦ 3 * (x - T / 10) ^ 2 / 2 - T ^ 2 / 5) a = chord := by
  subst echord eb ea em
  have hder : HasDerivAt (fun x ↦ 3 * (x - T / 10) ^ 2 / 2 - T ^ 2 / 5) _ (T / 10 + (1 + T / 4 - T ^ 2 / 7 + T ^ 2 / 5) / (2 - 3 * T / 10) / 3) :=
    (((((hasDerivAt_id' _).sub_const (T / 10)).fun_pow 2).const_mul 3).div_const 2).sub_const (T ^ 2 / 5)
  rw [hder.deriv]
  ring

/-- At the coexistence composition b, the slope of the hydride's model Gibbs energy curve equals the slope of the straight line joining the two coexistence points. -/
theorem hydride_slope_eq_chord_slope (T m b a chord : ℝ) (hT : 0 < T) (hne : 2 - 3 * T / 10 ≠ 0) (hne1 : b - a ≠ 0)
    (em : m = (1 + T / 4 - T ^ 2 / 7 + T ^ 2 / 5) / (2 - 3 * T / 10))
    (eb : b = 2 - T / 5 + m / 3) (ea : a = T / 10 + m / 3)
    (echord : chord = (3 * (b - 2 + T / 5) ^ 2 / 2 + 1 + T / 4 - T ^ 2 / 7 - (3 * (a - T / 10) ^ 2 / 2 - T ^ 2 / 5)) / (b - a)) :
    deriv (fun x ↦ 3 * (x - 2 + T / 5) ^ 2 / 2 + 1 + T / 4 - T ^ 2 / 7) b = chord := by
  subst echord ea eb em
  have hder : HasDerivAt (fun x ↦ 3 * (x - 2 + T / 5) ^ 2 / 2 + 1 + T / 4 - T ^ 2 / 7) _ (2 - T / 5 + (1 + T / 4 - T ^ 2 / 7 + T ^ 2 / 5) / (2 - 3 * T / 10) / 3) :=
    ((((((((hasDerivAt_id' _).sub_const 2).add_const (T / 5)).fun_pow 2).const_mul 3).div_const 2).add_const 1).add_const (T / 4)).sub_const (T ^ 2 / 7)
  rw [hder.deriv]
  ring

/-- The derivative of the decomposition temperature with respect to ln(p/p°), which is −L, equals the gas constant times the square of that temperature, divided by the magnitude h0 of the formation enthalpy. -/
theorem deriv_decomposition_temperature_wrt_log_pressure (r h0 s0 L TL : ℝ) (hr : 0 < r) (hh0 : 0 < h0) (hs0 : 0 < s0) (hL : 0 < L)
    (hne : (-s0) - r * L ≠ 0) (eTL : TL = (-h0) / ((-s0) - r * L)) :
    -deriv (fun L ↦ (-h0) / ((-s0) - r * L)) L = r * TL ^ 2 / h0 := by
  subst eTL
  have hder : HasDerivAt (fun L ↦ (-h0) / ((-s0) - r * L)) _ L :=
    (hasDerivAt_const _ (-h0)).fun_div (((hasDerivAt_id' _).const_mul r).const_sub (-s0)) hne
  rw [hder.deriv]
  field_simp
  ring

end MetalHydrideCoexistenceInAModel
